import Mathlib

/-!
# Stationary Diffusion of Tin through a Spherical Compound Shell

A nickel sphere in liquid tin turns into a solid compound. The unreacted core, of radius r1, is surrounded by a concentric compound shell with outer radius r2. Tin diffuses inward through the shell with the constant diffusion coefficient Dc. The tin concentration is c1 at the core surface and c2 at the outer surface of the shell. For the momentary radii the concentration profile is taken as stationary, with the form c(r) = A + B/r, where r is the distance from the centre, A = (c2·r2 − c1·r1)/(r2 − r1) and B = −(c2 − c1)·r1·r2/(r2 − r1). The inward tin current, counted relative to the nickel atoms of the shell, is 4π·Dc·r²·dc/dr.
-/

open Real

namespace StationaryDiffusionOfTinThroughA

/-- At the core surface, r = r1, the profile A + B/r takes the value c1. -/
theorem concentration_at_core_surface (r1 r2 c1 c2 : ℝ) (hr1 : 0 < r1) (hr2 : 0 < r2) (hc1 : 0 < c1) (hc2 : 0 < c2)
    (hne : r2 - r1 ≠ 0) :
    (c2 * r2 - c1 * r1) / (r2 - r1) + (-(c2 - c1)) * r1 * r2 / (r2 - r1) / r1 = c1 := by
  field_simp
  ring

/-- At the outer surface of the shell, r = r2, the profile A + B/r takes the value c2. -/
theorem concentration_at_outer_surface (r1 r2 c1 c2 : ℝ) (hr1 : 0 < r1) (hr2 : 0 < r2) (hc1 : 0 < c1) (hc2 : 0 < c2)
    (hne : r2 - r1 ≠ 0) :
    (c2 * r2 - c1 * r1) / (r2 - r1) + (-(c2 - c1)) * r1 * r2 / (r2 - r1) / r2 = c2 := by
  field_simp
  ring

/-- For the profile A + B/r, the inward tin current through a sphere of radius r is 4π·Dc·(c2 − c1)·r1·r2/(r2 − r1), whatever the value of r. -/
theorem inward_tin_current_same_at_every_radius (r r1 r2 c1 c2 Dc : ℝ) (hr : 0 < r) (hr1 : 0 < r1) (hr2 : 0 < r2) (hc1 : 0 < c1)
    (hc2 : 0 < c2) (hDc : 0 < Dc) (hne : r2 - r1 ≠ 0) :
    4 * π * Dc * r ^ 2 * deriv (fun r ↦ (c2 * r2 - c1 * r1) / (r2 - r1) + (-(c2 - c1)) * r1 * r2 / (r2 - r1) / r) r = 4 * π * Dc * (c2 - c1) * r1 * r2 / (r2 - r1) := by
  have hder : HasDerivAt (fun r ↦ (c2 * r2 - c1 * r1) / (r2 - r1) + (-(c2 - c1)) * r1 * r2 / (r2 - r1) / r) _ r :=
    ((hasDerivAt_const _ ((-(c2 - c1)) * r1 * r2 / (r2 - r1))).fun_div (hasDerivAt_id' _) (by positivity)).const_add ((c2 * r2 - c1 * r1) / (r2 - r1))
  rw [hder.deriv]
  field_simp
  ring

end StationaryDiffusionOfTinThroughA
